import Mathlib

/-!
# Gas holdup in precursor uptake in a well-mixed flow cell

A constant precursor flow enters a well-mixed, isothermal, steadily pumped cell of ideal gas and binds irreversibly to identical surface sites. Here uu is the vacant fraction of sites, yy the precursor pressure divided by its steady value without uptake, dd the ratio of surface consumption at zero coverage to removal by pumping, and ep the residence time (volume over pumping speed) divided by the uptake time (inverse filling rate of a vacant site at yy = 1).

With primes for derivatives in time x, measured in uptake times, the premises are uu′ = −uu·yy and ep·yy′ = 1 − (1 + dd·uu)·yy. Neglecting holdup, the precursor stored in the gas, gives the quasi-steady pressure q = 1/(1 + dd·uu) and the Lambert-W uptake curve x = X(uu) = −ln uu + dd·(1 − uu). The holdup lag is the quasi-steady coverage minus the true coverage.
-/

open Real

namespace GasHoldupInPrecursorUptakeIn

/-- The rate of change of X(uu) + ep·yy, formed by the chain rule from the two rate equations, equals 1. -/
theorem molecule_balance_has_unit_rate (dd uu yy : ℝ) (hdd : 0 < dd) (huu : 0 < uu) (hyy : 0 < yy) :
    deriv (fun uu ↦ (-log uu) + dd * (1 - uu)) uu * ((-uu) * yy) + (1 - (1 + dd * uu) * yy) = 1 := by
  have hder : HasDerivAt (fun uu ↦ (-log uu) + dd * (1 - uu)) _ uu :=
    ((hasDerivAt_id' _).log (by positivity)).fun_neg.fun_add (((hasDerivAt_id' _).const_sub 1).const_mul dd)
  rw [hder.deriv]
  field_simp
  ring

/-- The shortfall g = q − yy of the pressure from its quasi-steady value has the rate of change dd·uu·yy·q² − (1 + dd·uu)·g/ep, formed by the chain rule from the two rate equations. -/
theorem rate_of_pressure_shortfall (dd ep uu yy : ℝ) (hdd : 0 < dd) (hep : 0 < ep) (huu : 0 < uu) (hyy : 0 < yy) :
    deriv (fun uu ↦ 1 / (1 + dd * uu) - yy) uu * ((-uu) * yy) + deriv (fun yy ↦ 1 / (1 + dd * uu) - yy) yy * (1 - (1 + dd * uu) * yy) / ep = dd * uu * yy / (1 + dd * uu) ^ 2 - (1 + dd * uu) * (1 / (1 + dd * uu) - yy) / ep := by
  have hder1 : HasDerivAt (fun uu ↦ 1 / (1 + dd * uu) - yy) _ uu :=
    ((hasDerivAt_const _ 1).fun_div (((hasDerivAt_id' _).const_mul dd).const_add 1) (by positivity)).sub_const yy
  have hder2 : HasDerivAt (fun yy ↦ 1 / (1 + dd * uu) - yy) _ yy :=
    (hasDerivAt_id' _).const_sub (1 / (1 + dd * uu))
  rw [hder1.deriv, hder2.deriv]
  field_simp
  ring

/-- With uu the quasi-steady vacant fraction, add the first-order holdup lag ep·uu/(1 + dd·uu)² to it. The derivative of X at this shifted fraction with respect to ep, taken at ep = 0, is −1/(1 + dd·uu), minus the quasi-steady pressure. -/
theorem first_order_lag_shifts_lambert_time (dd uu : ℝ) (hdd : 0 < dd) (huu : 0 < uu) :
    deriv (fun ep ↦ (-log (uu + ep * uu / (1 + dd * uu) ^ 2)) + dd * (1 - uu - ep * uu / (1 + dd * uu) ^ 2)) 0 = (-1) / (1 + dd * uu) := by
  have hder : HasDerivAt (fun ep ↦ (-log (uu + ep * uu / (1 + dd * uu) ^ 2)) + dd * (1 - uu - ep * uu / (1 + dd * uu) ^ 2)) _ 0 :=
    (((((hasDerivAt_id' _).mul_const uu).div_const ((1 + dd * uu) ^ 2)).const_add uu).log (by positivity)).fun_neg.fun_add (((((hasDerivAt_id' _).mul_const uu).div_const ((1 + dd * uu) ^ 2)).const_sub (1 - uu)).const_mul dd)
  rw [hder.deriv]
  field_simp
  ring

/-- The coefficient uu/(1 + dd·uu)² of ep in the first-order holdup lag has the derivative (1 − dd·uu)/(1 + dd·uu)³ with respect to the vacant fraction. -/
theorem slope_of_holdup_lag_coefficient (dd uu : ℝ) (hdd : 0 < dd) (huu : 0 < uu) :
    deriv (fun uu ↦ uu / (1 + dd * uu) ^ 2) uu = (1 - dd * uu) / (1 + dd * uu) ^ 3 := by
  have hder : HasDerivAt (fun uu ↦ uu / (1 + dd * uu) ^ 2) _ uu :=
    (hasDerivAt_id' _).fun_div ((((hasDerivAt_id' _).const_mul dd).const_add 1).fun_pow 2) (by positivity)
  rw [hder.deriv]
  field_simp
  ring

/-- In units of the residence time, the first-order holdup delay 1/(1 + dd·uu) minus one residence time equals −dd·uu/(1 + dd·uu). -/
theorem first_order_delay_minus_residence_time (dd uu : ℝ) (hdd : 0 < dd) (huu : 0 < uu) :
    1 / (1 + dd * uu) - 1 = (-dd) * uu / (1 + dd * uu) := by
  field_simp
  ring

end GasHoldupInPrecursorUptakeIn
